import Mathlib

/-!
# Van der Waals one-fluid model of a binary mixture: pressure, pseudo-critical point and size disparity

A classical binary mixture of hard spheres with attractive tails is treated as one van der Waals fluid. Its excluded-volume parameter is bb = (2π/3)⟨σᵢⱼ³⟩ and its attraction parameter is aa = (2π/3)⟨εᵢⱼσᵢⱼ³⟩. Here σᵢⱼ are pair diameters, εᵢⱼ are well depths, and ⟨…⟩ averages over pairs with mole-fraction weights xᵢxⱼ. The number density is rr, and tt is the thermal energy k_B·T. The residual free energy per particle is assumed to be −tt·ln(1 − bb·rr) − aa·rr, for bb·rr < 1. The pseudo-critical point lies at rr = 1/(3bb), tt = 8aa/(27bb).

For the size disparity, xx is the mole fraction x₂, so x₁ = 1 − xx. With the mean diameter σ̄ = x₁σ₁ + x₂σ₂ held fixed, lam = (σ₁ − σ₂)/σ̄. Thus σ₁ = σ̄(1 + xx·lam) and σ₂ = σ̄(1 − (1 − xx)·lam). The unlike diameter is assumed to be σ₁₂ = (σ₁ + σ₂)/2.
-/

open Real

namespace VanDerWaalsOneFluidModel

/-- The ideal pressure rr·tt plus rr² times the density derivative of the residual free energy per particle equals the van der Waals pressure rr·tt/(1 − bb·rr) − aa·rr². -/
theorem van_der_waals_pressure_from_free_energy (rr tt aa bb : ℝ) (hrr : 0 < rr) (htt : 0 < tt) (haa : 0 < aa) (hbb : 0 < bb)
    (hne : 1 - bb * rr ≠ 0) :
    rr * tt + rr ^ 2 * deriv (fun rr ↦ (-tt) * log (1 - bb * rr) - aa * rr) rr = rr * tt / (1 - bb * rr) - aa * rr ^ 2 := by
  have hder : HasDerivAt (fun rr ↦ (-tt) * log (1 - bb * rr) - aa * rr) _ rr :=
    (((((hasDerivAt_id' _).const_mul bb).const_sub 1).log hne).const_mul (-tt)).fun_sub ((hasDerivAt_id' _).const_mul aa)
  rw [hder.deriv]
  grind

/-- On the isotherm tt = 8aa/(27bb), the density derivative of the repulsive pressure term rr·tt/(1 − bb·rr) at rr = 1/(3bb) equals 2aa/(3bb). -/
theorem repulsive_pressure_slope_at_pseudocritical_point (aa bb : ℝ) (haa : 0 < aa) (hbb : 0 < bb) (hne : 1 - bb * (1 / (3 * bb)) ≠ 0) :
    deriv (fun rr ↦ rr * (8 * aa / (27 * bb)) / (1 - bb * rr)) (1 / (3 * bb)) = 2 * aa / (3 * bb) := by
  have hder : HasDerivAt (fun rr ↦ rr * (8 * aa / (27 * bb)) / (1 - bb * rr)) _ (1 / (3 * bb)) :=
    ((hasDerivAt_id' _).mul_const (8 * aa / (27 * bb))).fun_div (((hasDerivAt_id' _).const_mul bb).const_sub 1) (by positivity)
  rw [hder.deriv]
  field_simp
  ring

/-- At density 1/(3bb) and thermal energy 8aa/(27bb), the van der Waals pressure equals aa/(27bb²). -/
theorem pressure_at_pseudocritical_point (aa bb : ℝ) (haa : 0 < aa) (hbb : 0 < bb) (hne : 1 - bb * (1 / (3 * bb)) ≠ 0) :
    1 / (3 * bb) * (8 * aa / (27 * bb)) / (1 - bb * (1 / (3 * bb))) - aa * (1 / (3 * bb)) ^ 2 = aa / (27 * bb ^ 2) := by
  field_simp
  ring

/-- At fixed composition and mean diameter, the derivative of ⟨σᵢⱼ³⟩/σ̄³ with respect to the size disparity lam vanishes at lam = 0. This is written as one plus the derivative being equal to one. -/
theorem mean_cubed_diameter_has_no_linear_term_in_disparity (xx : ℝ) (hxx : 0 < xx) :
    1 + deriv (fun lam ↦ (1 - xx) ^ 2 * (1 + xx * lam) ^ 3 + 2 * xx * (1 - xx) * (1 + (2 * xx - 1) * lam / 2) ^ 3 + xx ^ 2 * (1 - (1 - xx) * lam) ^ 3) 0 = 1 := by
  have hder : HasDerivAt (fun lam ↦ (1 - xx) ^ 2 * (1 + xx * lam) ^ 3 + 2 * xx * (1 - xx) * (1 + (2 * xx - 1) * lam / 2) ^ 3 + xx ^ 2 * (1 - (1 - xx) * lam) ^ 3) _ 0 :=
    ((((((hasDerivAt_id' _).const_mul xx).const_add 1).fun_pow 3).const_mul ((1 - xx) ^ 2)).fun_add ((((((hasDerivAt_id' _).const_mul (2 * xx - 1)).div_const 2).const_add 1).fun_pow 3).const_mul (2 * xx * (1 - xx)))).fun_add (((((hasDerivAt_id' _).const_mul (1 - xx)).const_sub 1).fun_pow 3).const_mul (xx ^ 2))
  rw [hder.deriv]
  ring

end VanDerWaalsOneFluidModel
